import Mathlib

/-!
# Relative gain of a two-zone heater plate

A bake plate has two zones, each with a uniform temperature and its own heater. Zones 1 and 2 lose heat to constant-temperature surroundings through the conductances a1 and a2, and exchange heat through the coupling conductance gg; all three are positive constants. In steady state, the heater powers equal the conductance matrix [[a1 + gg, −gg], [−gg, a2 + gg]] times the temperature excesses over ambient. Its determinant is Dsym = a1·a2 + gg·(a1 + a2). The relative gain Lsym = (a1 + gg)(a2 + gg)/Dsym is the steady gain from heater 1 to zone 1 with heater 2's power held, (a2 + gg)/Dsym, divided by that gain with zone 2's temperature held, 1/(a1 + gg). The coupling fractions are B1 = gg/(a1 + gg) and B2 = gg/(a2 + gg).
-/

open Real

namespace RelativeGainOfATwoZone

/-- The relative gain equals 1 plus the square of the coupling conductance divided by the determinant of the conductance matrix. -/
theorem relative_gain_eq_one_add_coupling_sq_div_det (a1 a2 gg Dsym Lsym : ℝ) (ha1 : 0 < a1) (ha2 : 0 < a2) (hgg : 0 < gg)
    (eDsym : Dsym = a1 * a2 + gg * (a1 + a2)) (eLsym : Lsym = (a1 + gg) * (a2 + gg) / Dsym) :
    Lsym = 1 + gg ^ 2 / Dsym := by
  subst eLsym eDsym
  field_simp
  ring

/-- The product of the two coupling fractions equals 1 minus the reciprocal of the relative gain. -/
theorem coupling_fractions_product_eq_one_sub_inv_relative_gain (a1 a2 gg B1 B2 Dsym Lsym : ℝ) (ha1 : 0 < a1) (ha2 : 0 < a2) (hgg : 0 < gg)
    (eB1 : B1 = gg / (a1 + gg)) (eB2 : B2 = gg / (a2 + gg))
    (eDsym : Dsym = a1 * a2 + gg * (a1 + a2)) (eLsym : Lsym = (a1 + gg) * (a2 + gg) / Dsym) :
    B1 * B2 = 1 - 1 / Lsym := by
  subst eLsym eDsym eB2 eB1
  field_simp
  ring

/-- At fixed loss conductances, the derivative of the relative gain with respect to the coupling conductance gg is gg·(2·a1·a2 + gg·(a1 + a2))/Dsym². -/
theorem deriv_relative_gain_wrt_coupling (a1 a2 gg Dsym : ℝ) (ha1 : 0 < a1) (ha2 : 0 < a2) (hgg : 0 < gg)
    (eDsym : Dsym = a1 * a2 + gg * (a1 + a2)) :
    deriv (fun gg ↦ (a1 + gg) * (a2 + gg) / (a1 * a2 + gg * (a1 + a2))) gg = gg * (2 * a1 * a2 + gg * (a1 + a2)) / Dsym ^ 2 := by
  subst eDsym
  have hder : HasDerivAt (fun gg ↦ (a1 + gg) * (a2 + gg) / (a1 * a2 + gg * (a1 + a2))) _ gg :=
    (((hasDerivAt_id' _).const_add a1).fun_mul ((hasDerivAt_id' _).const_add a2)).fun_div (((hasDerivAt_id' _).mul_const (a1 + a2)).const_add (a1 * a2)) (by positivity)
  rw [hder.deriv]
  ring

/-- The relative gain equals 1 plus the ratio of the coupling conductance to the total loss conductance a1 + a2, minus the product of a1·a2/(a1 + a2)² and gg·(a1 + a2)/Dsym. -/
theorem relative_gain_in_terms_of_coupling_to_total_loss_ratio (a1 a2 gg Dsym Lsym : ℝ) (ha1 : 0 < a1) (ha2 : 0 < a2) (hgg : 0 < gg)
    (eDsym : Dsym = a1 * a2 + gg * (a1 + a2)) (eLsym : Lsym = (a1 + gg) * (a2 + gg) / Dsym) :
    Lsym = 1 + gg / (a1 + a2) - a1 * a2 / (a1 + a2) ^ 2 * gg * (a1 + a2) / Dsym := by
  subst eLsym eDsym
  field_simp
  ring

/-- The conductance products a1·(a2 + gg) and gg·a2 add up to the determinant of the conductance matrix. -/
theorem conductance_products_sum_to_det (a1 a2 gg Dsym : ℝ) (ha1 : 0 < a1) (ha2 : 0 < a2) (hgg : 0 < gg)
    (eDsym : Dsym = a1 * a2 + gg * (a1 + a2)) :
    a1 * (a2 + gg) + gg * a2 = Dsym := by
  subst eDsym
  ring

end RelativeGainOfATwoZone
